import Mathlib

/-!
# Drift-diffusion flux and linear interpolation in a planar-doped barrier

Electrons move by drift and diffusion in one dimension, with the Einstein relation. Their current density divided by qD is dn/dx − n dψ/dx, where q is the elementary charge, D the constant diffusivity, n the electron density and ψ the electrostatic potential in units of kT/q. The first theorem takes the sample functions n = s³ and ψ = sin s, with s a dimensionless position.

The second concerns a diode with a fully ionised acceptor sheet of thickness w and density N_A between two undoped arms of length d. Mobile charge is omitted from Poisson's equation. Here z is the distance from the left contact divided by w, r0 = d/w, k0 = q²N_A w²/(ε_r ε₀ kT), and m0 = qV/(kT(2r0 + 1)), with V the voltage of the right contact relative to the left. P is ψ in the sheet, zero at the left contact.
-/

open Real

namespace DriftDiffusionFluxAndLinearInterpolation

/-- For the density s³ and the potential sin s at s > 0, the drift-diffusion expression dn/ds − n dψ/ds equals exp(ψ) times the derivative of n exp(−ψ). -/
theorem flux_exponential_form_for_cubic_density_and_sine_potential (s : ℝ) (hs : 0 < s) :
    exp (sin s) * deriv (fun s ↦ s ^ 3 * exp (-sin s)) s = deriv (fun s ↦ s ^ 3) s - s ^ 3 * deriv (fun s ↦ sin s) s := by
  have hder1 : HasDerivAt (fun s ↦ s ^ 3 * exp (-sin s)) _ s :=
    ((hasDerivAt_id' _).fun_pow 3).fun_mul (hasDerivAt_id' _).sin.fun_neg.exp
  have hder2 : HasDerivAt (fun s ↦ s ^ 3) _ s :=
    (hasDerivAt_id' _).fun_pow 3
  have hder3 : HasDerivAt (fun s ↦ sin s) _ s :=
    (hasDerivAt_id' _).sin
  rw [hder1.deriv, hder2.deriv, hder3.deriv]
  simp only [Real.exp_add, Real.exp_sub, Real.exp_neg]
  field_simp
  ring

/-- The straight line through the potentials at the two sheet edges, minus the sheet potential P at z, equals (k0/2)(z − r0)(r0 + 1 − z). -/
theorem chord_minus_potential_in_acceptor_sheet (z k0 r0 m0 P : ℝ) (hz : 0 < z) (hk0 : 0 < k0) (hr0 : 0 < r0) (hm0 : 0 < m0)
    (eP : P = m0 * z - k0 * z / 2 + k0 / 2 * (z - r0) ^ 2) :
    m0 * r0 - k0 * r0 / 2 + k0 / 2 * (r0 - r0) ^ 2 + (z - r0) * (m0 * (r0 + 1) - k0 * (r0 + 1) / 2 + k0 / 2 * (r0 + 1 - r0) ^ 2 - (m0 * r0 - k0 * r0 / 2 + k0 / 2 * (r0 - r0) ^ 2)) - P = k0 / 2 * (z - r0) * (r0 + 1 - z) := by
  subst eP
  ring

end DriftDiffusionFluxAndLinearInterpolation
